import Mathlib

/-!
# Redox balance and oxidation-state estimates in the vapour etching of copper oxide

A copper oxide film is etched by hexafluoroacetylacetone (Hhfac) vapour. A fraction fs of its copper leaves as an hfac complex in oxidation state zs; oxygen leaves as water. The mean copper oxidation state is qs initially and ws in the residue. Other species accept es electrons per initial copper atom, so the electron balance is qs + es = fs·zs + (1−fs)·ws. The constant ks = M_O/(2·M_Cu) is half the oxygen-to-copper atomic mass ratio.

The after/before ratio of the copper fluorescence signal, taken as proportional to the amount of copper, is ps = 1−fs. The after/before ratio of film mass is rs = (1−fs)(1+ks·ws)/(1+ks·qs). Assuming es = 0 and ws = 0 gives the estimators f̂ = 1−ps, q̂ = (ps/rs−1)/ks and ẑ = q̂/f̂ of fs, qs and zs. Write A = 1/ks + q̂. Each theorem takes its variables to be positive.
-/

open Real

namespace RedoxBalanceAndOxidationStateEstimates

/-- For zs ≠ ws, the volatile fraction fs = (qs − ws)/(zs − ws) satisfies the electron balance without an outside oxidant or reductant, fs·zs + (1 − fs)·ws = qs. -/
theorem volatile_fraction_satisfies_electron_balance (qs zs ws : ℝ) (hqs : 0 < qs) (hzs : 0 < zs) (hws : 0 < ws) (hne : zs - ws ≠ 0) :
    (qs - ws) / (zs - ws) * zs + (1 - (qs - ws) / (zs - ws)) * ws = qs := by
  field_simp
  ring

/-- The state zs of the departing copper exceeds the overall mean state fs·zs + (1 − fs)·ws by (1 − fs)(zs − ws). -/
theorem oxidation_state_gap_eq_remaining_fraction_times_residue_gap (zs ws fs : ℝ) (hzs : 0 < zs) (hws : 0 < ws) (hfs : 0 < fs) :
    zs - (fs * zs + (1 - fs) * ws) = (1 - fs) * (zs - ws) := by
  ring

/-- For zs ≠ ws, the derivative of the volatile fraction (qs − ws)/(zs − ws) with respect to the residue's mean state ws is −(zs − qs)/(zs − ws)². -/
theorem deriv_volatile_fraction_wrt_residue_state (qs zs ws : ℝ) (hqs : 0 < qs) (hzs : 0 < zs) (hws : 0 < ws) (hne : zs - ws ≠ 0)
    (hne1 : (zs - ws) ^ 2 ≠ 0) :
    deriv (fun ws ↦ (qs - ws) / (zs - ws)) ws = (-(zs - qs)) / (zs - ws) ^ 2 := by
  have hder : HasDerivAt (fun ws ↦ (qs - ws) / (zs - ws)) _ ws :=
    ((hasDerivAt_id' _).const_sub qs).fun_div ((hasDerivAt_id' _).const_sub zs) hne
  rw [hder.deriv]
  ring

/-- At fixed mass ratio rs, the sensitivity of the estimated initial oxidation state to a relative change in the fluorescence ratio is ps·∂q̂/∂ps = A. -/
theorem initial_state_estimate_sensitivity_to_signal_ratio (ks ps rs : ℝ) (hks : 0 < ks) (hps : 0 < ps) (hrs : 0 < rs) :
    ps * deriv (fun ps ↦ (ps / rs - 1) / ks) ps = 1 / ks + (ps / rs - 1) / ks := by
  have hder : HasDerivAt (fun ps ↦ (ps / rs - 1) / ks) _ ps :=
    (((hasDerivAt_id' _).div_const rs).sub_const 1).div_const ks
  rw [hder.deriv]
  ring

/-- At fixed fluorescence ratio ps, the sensitivity of the estimated initial oxidation state to a relative change in the mass ratio is rs·∂q̂/∂rs = −A. -/
theorem initial_state_estimate_sensitivity_to_mass_ratio (ks ps rs : ℝ) (hks : 0 < ks) (hps : 0 < ps) (hrs : 0 < rs) :
    rs * deriv (fun rs ↦ (ps / rs - 1) / ks) rs = -(1 / ks + (ps / rs - 1) / ks) := by
  have hder : HasDerivAt (fun rs ↦ (ps / rs - 1) / ks) _ rs :=
    (((hasDerivAt_const _ ps).fun_div (hasDerivAt_id' _) (by positivity)).sub_const 1).div_const ks
  rw [hder.deriv]
  field_simp
  ring

/-- At fixed mass ratio rs and for ps ≠ 1, the sensitivity of the estimated state of the departing copper to a relative change in the fluorescence ratio is ps·∂ẑ/∂ps = (A + ps·ẑ)/f̂. -/
theorem volatile_state_estimate_sensitivity_to_signal_ratio (ks ps rs : ℝ) (hks : 0 < ks) (hps : 0 < ps) (hrs : 0 < rs) (hne : ks * (1 - ps) ≠ 0)
    (hne1 : 1 - ps ≠ 0) :
    ps * deriv (fun ps ↦ (ps / rs - 1) / (ks * (1 - ps))) ps = (1 / ks + (ps / rs - 1) / ks + ps * (ps / rs - 1) / (ks * (1 - ps))) / (1 - ps) := by
  have hder : HasDerivAt (fun ps ↦ (ps / rs - 1) / (ks * (1 - ps))) _ ps :=
    (((hasDerivAt_id' _).div_const rs).sub_const 1).fun_div (((hasDerivAt_id' _).const_sub 1).const_mul ks) hne
  rw [hder.deriv]
  field_simp
  ring

/-- At fixed fluorescence ratio ps ≠ 1, the sensitivity of the estimated state of the departing copper to a relative change in the mass ratio is rs·∂ẑ/∂rs = −A/f̂. -/
theorem volatile_state_estimate_sensitivity_to_mass_ratio (ks ps rs : ℝ) (hks : 0 < ks) (hps : 0 < ps) (hrs : 0 < rs) (hne : ks * (1 - ps) ≠ 0)
    (hne1 : 1 - ps ≠ 0) :
    rs * deriv (fun rs ↦ (ps / rs - 1) / (ks * (1 - ps))) rs = (-(1 / ks + (ps / rs - 1) / ks)) / (1 - ps) := by
  have hder : HasDerivAt (fun rs ↦ (ps / rs - 1) / (ks * (1 - ps))) _ rs :=
    (((hasDerivAt_const _ ps).fun_div (hasDerivAt_id' _) (by positivity)).sub_const 1).div_const (ks * (1 - ps))
  rw [hder.deriv]
  field_simp
  ring

/-- The expression 2(1 − rs)/(1 + 2·ks·rs), which estimates the initial oxidation state from the masses alone when zs = 2 and es = ws = 0, has the derivative −2(1 + 2·ks)/(1 + 2·ks·rs)² with respect to rs. -/
theorem deriv_mass_only_state_estimate_wrt_mass_ratio (ks rs : ℝ) (hks : 0 < ks) (hrs : 0 < rs) :
    deriv (fun rs ↦ 2 * (1 - rs) / (1 + 2 * ks * rs)) rs = (-2) * (1 + 2 * ks) / (1 + 2 * ks * rs) ^ 2 := by
  have hder : HasDerivAt (fun rs ↦ 2 * (1 - rs) / (1 + 2 * ks * rs)) _ rs :=
    (((hasDerivAt_id' _).const_sub 1).const_mul 2).fun_div (((hasDerivAt_id' _).const_mul (2 * ks)).const_add 1) (by positivity)
  rw [hder.deriv]
  ring

/-- When oxide is left in the residue, so that ps/rs = (1 + ks·qs)/(1 + ks·ws), the estimator q̂ returns the apparent initial state (qs − ws)/(1 + ks·ws). -/
theorem apparent_initial_state_with_leftover_oxide (qs ks ws : ℝ) (hqs : 0 < qs) (hks : 0 < ks) (hws : 0 < ws) :
    ((1 + ks * qs) / (1 + ks * ws) - 1) / ks = (qs - ws) / (1 + ks * ws) := by
  field_simp
  ring

/-- With leftover oxide and an outside oxidant, inserting f̂ = fs, ps/rs = (1 + ks·qs)/(1 + ks·ws) and qs = fs·zs + (1 − fs)·ws − es into the estimator ẑ gives the apparent state (zs − ws − es/fs)/(1 + ks·ws) for the departing copper. -/
theorem apparent_volatile_state_with_leftover_oxide_and_oxidant (zs ks ws es fs : ℝ) (hzs : 0 < zs) (hks : 0 < ks) (hws : 0 < ws) (hes : 0 < es)
    (hfs : 0 < fs) :
    ((1 + ks * (fs * zs + (1 - fs) * ws - es)) / (1 + ks * ws) - 1) / (ks * fs) = (zs - ws - es / fs) / (1 + ks * ws) := by
  field_simp
  ring

end RedoxBalanceAndOxidationStateEstimates
